import Mathlib

/-!
# Decimation of the Ising chain in a field: the Nelson–Fisher recursion

An Ising chain has nearest-neighbour coupling K and uniform field h, both divided by k_B T. Put x = exp(−4K) and y = exp(−2h). Summing over every second spin gives a chain of the same form, with variables xp and yp. The Nelson–Fisher recursion is taken as a premise: xp = x(1 + y)²/D with D = (x + y)(1 + xy), and yp = y(x + y)/(1 + xy). The line x = 1 (K = 0) consists of the trivial fixed points.

In the theorems, hh is the field h, Rr = √(sinh²h + x), and mm = sinh h/Rr is the magnetisation per spin. The free energy per spin, in units of k_B T, is taken to be −C − K − ln(cosh h + Rr), where C is an additive constant. Wherever they occur, x, y and hh are assumed positive.
-/

open Real

namespace DecimationOfTheIsingChainIn

/-- After one decimation, the distance from the trivial line x = 1 is 1 − xp = y(1 − x)²/D. -/
theorem one_sub_decimated_x_factorised (x y D xp : ℝ) (hx : 0 < x) (hy : 0 < y) (eD : D = (x + y) * (1 + x * y))
    (exp : xp = x * (1 + y) ^ 2 / D) :
    1 - xp = y * (1 - x) ^ 2 / D := by
  subst exp eD
  field_simp
  ring

/-- One decimation changes the coupling variable x by xp − x = x(1 − x)(1 + y + xy + y²)/D. -/
theorem change_of_coupling_variable_factorised (x y D xp : ℝ) (hx : 0 < x) (hy : 0 < y) (eD : D = (x + y) * (1 + x * y))
    (exp : xp = x * (1 + y) ^ 2 / D) :
    xp - x = x * (1 - x) * (1 + y + x * y + y ^ 2) / D := by
  subst exp eD
  field_simp
  ring

/-- The field variable before and after one decimation differs by y − yp = y(1 − x)(1 − y)/(1 + xy). -/
theorem change_of_field_variable_factorised (x y yp : ℝ) (hx : 0 < x) (hy : 0 < y) (eyp : yp = y * (x + y) / (1 + x * y)) :
    y - yp = y * (1 - x) * (1 - y) / (1 + x * y) := by
  subst eyp
  field_simp
  ring

/-- At fixed x and positive field, the derivative with respect to h of ln(cosh h + Rr), which is minus the field-dependent term of the free energy, equals the magnetisation sinh h/Rr. -/
theorem field_derivative_of_log_eq_magnetisation (x hh Rr mm : ℝ) (hx : 0 < x) (hhh : 0 < hh) (eRr : Rr = √((sinh hh) ^ 2 + x))
    (emm : mm = sinh hh / Rr) :
    deriv (fun hh ↦ log (cosh hh + √((sinh hh) ^ 2 + x))) hh = mm := by
  subst emm eRr
  have hder : HasDerivAt (fun hh ↦ log (cosh hh + √((sinh hh) ^ 2 + x))) _ hh :=
    ((hasDerivAt_id' _).cosh.fun_add ((((hasDerivAt_id' _).sinh.fun_pow 2).add_const x).sqrt (by positivity))).log (by positivity)
  rw [hder.deriv]
  field_simp
  ring

/-- At fixed x and positive field, the susceptibility, the derivative of the magnetisation sinh h/Rr with respect to h, equals x cosh h/Rr³. -/
theorem susceptibility_closed_form (x hh Rr : ℝ) (hx : 0 < x) (hhh : 0 < hh) (eRr : Rr = √((sinh hh) ^ 2 + x)) :
    deriv (fun hh ↦ sinh hh / √((sinh hh) ^ 2 + x)) hh = x * cosh hh / Rr ^ 3 := by
  subst eRr
  have hder : HasDerivAt (fun hh ↦ sinh hh / √((sinh hh) ^ 2 + x)) _ hh :=
    (hasDerivAt_id' _).sinh.fun_div ((((hasDerivAt_id' _).sinh.fun_pow 2).add_const x).sqrt (by positivity)) (by positivity)
  rw [hder.deriv]
  field_simp
  rw [Real.sq_sqrt (by positivity)]
  ring

/-- On the trivial line x = 1, the derivative of the decimated field variable yp with respect to x at fixed y is y(1 − y)/(1 + y). -/
theorem x_derivative_of_decimated_y_on_trivial_line (y : ℝ) (hy : 0 < y) :
    deriv (fun x ↦ y * (x + y) / (1 + x * y)) 1 = y * (1 - y) / (1 + y) := by
  have hder : HasDerivAt (fun x ↦ y * (x + y) / (1 + x * y)) _ 1 :=
    (((hasDerivAt_id' _).add_const y).const_mul y).fun_div (((hasDerivAt_id' _).mul_const y).const_add 1) (by positivity)
  rw [hder.deriv]
  field_simp

/-- The combination (1 − y)²/(xy), which is 4 exp(4K) sinh²h, is unchanged by one decimation. -/
theorem decimation_conserves_coupling_field_combination (x y D xp yp : ℝ) (hx : 0 < x) (hy : 0 < y) (eD : D = (x + y) * (1 + x * y))
    (exp : xp = x * (1 + y) ^ 2 / D) (eyp : yp = y * (x + y) / (1 + x * y)) :
    (1 - yp) ^ 2 / (xp * yp) = (1 - y) ^ 2 / (x * y) := by
  subst eyp exp eD
  field_simp
  ring

end DecimationOfTheIsingChainIn
